import Mathlib

/-!
# Well depletion in a single-polysilicon EEPROM cell: reduced voltage and field

An uncharged floating gate couples through two planar, charge-free oxides of thickness tt to a grounded tunnel electrode and to an n-well at the programming voltage V_pp. The well, with uniform donor density N, depletes with a sharp edge and no inversion layer. Flat-band voltages, other capacitances and drops inside the tunnel electrode are neglected.

Here aa is the tunnel capacitor's area divided by the control capacitor's, and kk = q·ε_Si·N/ε_ox², with elementary charge q and absolute permittivities ε_Si, ε_ox. For tunnel-oxide field magnitude F, the voltage budget is taken as V_pp = F·tt·(1+aa) + aa²·F²/(2·kk): the oxide drops plus the well drop. These two terms are equal at F* = 2·kk·tt·(1+aa)/aa², each being V* = 2·kk·tt²·(1+aa)²/aa². The reduced field is u = F/F*, the reduced voltage is v = V_pp/V*, and gs = (√(1+4v) − 1)/2.
-/

open Real

namespace WellDepletionInASinglePolysilicon

/-- For positive aa, tt, kk and u, the sum of the oxide drops and the well drop at the field F = u·F*, divided by V*, equals u + u². -/
theorem reduced_voltage_eq_reduced_field_add_sq (aa tt kk u : ℝ) (haa : 0 < aa) (htt : 0 < tt) (hkk : 0 < kk) (hu : 0 < u) :
    (u * 2 * kk * tt * (1 + aa) / aa ^ 2 * tt * (1 + aa) + aa ^ 2 * (u * 2 * kk * tt * (1 + aa) / aa ^ 2) ^ 2 / (2 * kk)) / (2 * kk * tt ^ 2 * (1 + aa) ^ 2 / aa ^ 2) = u + u ^ 2 := by
  field_simp

/-- For a positive reduced voltage v, the reduced field gs = (√(1+4v) − 1)/2 satisfies the reduced voltage budget gs + gs² = v. -/
theorem root_formula_solves_reduced_voltage_equation (v gs : ℝ) (hv : 0 < v) (egs : gs = (√(1 + 4 * v) - 1) / 2) :
    gs + gs ^ 2 = v := by
  subst egs
  grind

end WellDepletionInASinglePolysilicon
